import Mathlib

/-!
# Probe size of an electron column with a source of finite brightness

Nonrelativistic, noninteracting electrons of mass ms, charge −es and landing energy E = es·Vs (Vs the voltage) converge paraxially within semi-angle u. Their wavelength is ls = hs/√(2·ms·E), with hs Planck's constant. Spherical aberration is omitted.

The probe size is defined as the quadrature sum of three widths. The diffraction width ks·ls/u is the radius of the first dark Airy ring (ks = 0.61; any positive value in the theorems). The chromatic disc has diameter bs·u, where bs = C_c·ΔE/E, with C_c the chromatic aberration coefficient and ΔE the full energy spread. The source image, a uniform incoherent disc, has squared diameter 4·Js/(π²·Bs·Vs·u²), where Js is the probe current and Bs the conserved reduced brightness.

A point source lacks this third width; its optimal probe size is d₀ = √(2·ks·ls·bs). The characteristic current I₀ = π²·ks²·ls²·Bs·Vs/4 makes the source image diameter equal the diffraction width.
-/

open Real

namespace ProbeSizeOfAnElectronColumn

/-- The squared diffraction width plus the squared chromatic diameter equals d₀² = 2·ks·ls·bs plus the square of the difference between these two widths. -/
theorem point_source_probe_size_sq_completed_square (u bs ks ls : ℝ) (hu : 0 < u) (hbs : 0 < bs) (hks : 0 < ks) (hls : 0 < ls) :
    (ks * ls / u) ^ 2 + (bs * u) ^ 2 = 2 * ks * ls * bs + (ks * ls / u - bs * u) ^ 2 := by
  field_simp
  ring

/-- Adding the squared diameter of the source image to the squared diffraction width multiplies the latter by 1 + Js/I₀. -/
theorem source_image_rescales_diffraction_term (u ks ls Bs Vs Js : ℝ) (hu : 0 < u) (hks : 0 < ks) (hls : 0 < ls) (hBs : 0 < Bs)
    (hVs : 0 < Vs) (hJs : 0 < Js) :
    (ks * ls / u) ^ 2 + 4 * Js / (π ^ 2 * Bs * Vs * u ^ 2) = (ks * ls / u) ^ 2 * (1 + Js / (π ^ 2 * ks ^ 2 * ls ^ 2 * Bs * Vs / 4)) := by
  field_simp

/-- With the wavelength hs/√(2·ms·es·Vs) inserted, the characteristic current I₀ equals π²·ks²·hs²·Bs/(8·ms·es). At fixed reduced brightness it does not depend on the voltage. -/
theorem characteristic_current_independent_of_voltage (ks Bs Vs hs ms es : ℝ) (hks : 0 < ks) (hBs : 0 < Bs) (hVs : 0 < Vs) (hhs : 0 < hs)
    (hms : 0 < ms) (hes : 0 < es) :
    π ^ 2 * ks ^ 2 * (hs / √(2 * ms * es * Vs)) ^ 2 * Bs * Vs / 4 = π ^ 2 * ks ^ 2 * hs ^ 2 * Bs / (8 * ms * es) := by
  field_simp
  rw [Real.sq_sqrt (by positivity)]
  ring

/-- The expression d₀⁴·(1 + Js/I₀) for the fourth power of the probe size at optimal aperture is a straight line in the current Js, with intercept 4·ks²·ls²·bs² and slope 16·bs²/(π²·Bs·Vs). -/
theorem probe_size_fourth_power_affine_in_current (bs ks ls Bs Vs Js : ℝ) (hbs : 0 < bs) (hks : 0 < ks) (hls : 0 < ls) (hBs : 0 < Bs)
    (hVs : 0 < Vs) (hJs : 0 < Js) :
    (2 * ks * ls * bs) ^ 2 * (1 + Js / (π ^ 2 * ks ^ 2 * ls ^ 2 * Bs * Vs / 4)) = 4 * ks ^ 2 * ls ^ 2 * bs ^ 2 + 16 * bs ^ 2 * Js / (π ^ 2 * Bs * Vs) := by
  field_simp
  ring

end ProbeSizeOfAnElectronColumn
